import Mathlib

/-!
# Wall speed and saturation exponent in a trench preloaded with accelerator

A trench with flat vertical walls and a flat floor is filled by plating. Its surface carries an accelerating adsorbate, supplied only before plating, with initial coverage q (a fraction of saturation). Metal grows along the surface normal at speed v0 + v1·θ, where θ is the local coverage, v0 the speed without adsorbate and v1 the coefficient of θ. The adsorbate stays on the moving surface until saturation, so the walls keep coverage q and each advances at speed s = v0 + v1·q. The part of s due to the adsorbate, as a fraction of s, is x = v1·q/s. With the speed ratio r = v1/v0, the same fraction is written xr = r·q/(1 + r·q). The floor saturates when its width has fallen to the fraction (2q/(1 + x + (1 − x)·q))^(1/(1 + x)) of its initial value; expor is the outer exponent in terms of r and q.
-/

open Real

namespace WallSpeedAndSaturationExponentIn

/-- The speed without adsorbate, v0, makes up the fraction 1 − x of the wall speed s, where x is the fraction due to the adsorbate. -/
theorem unaccelerated_fraction_of_wall_speed (q v0 v1 s x : ℝ) (hq : 0 < q) (hv0 : 0 < v0) (hv1 : 0 < v1) (es : s = v0 + v1 * q)
    (ex : x = v1 * q / s) :
    v0 / s = 1 - x := by
  subst ex es
  field_simp
  ring

/-- The exponent in the width fraction at which the floor saturates, 1/(1 + xr), equals (1 + r·q)/(1 + 2·r·q) in terms of the speed ratio r and the initial coverage q. -/
theorem saturation_width_exponent_from_speed_ratio (q r expor xr : ℝ) (hq : 0 < q) (hr : 0 < r)
    (eexpor : expor = (1 + r * q) / (1 + 2 * r * q)) (exr : xr = r * q / (1 + r * q)) :
    1 / (1 + xr) = expor := by
  subst exr eexpor
  field_simp
  ring

end WallSpeedAndSaturationExponentIn
